import Mathlib

/-!
# Threshold current and contact image charge in a Schottky-barrier transistor

A long, thin-body transistor channel has Schottky contacts and a gate.

For the current, electrons pass with probability 1 above a threshold energy and 0 below it. Here s is the threshold energy measured from the source Fermi level, divided by k_BT, and w is qV_D/k_BT, with drain voltage V_D. The differentiated function is the Landauer current divided by gqk_BT/h, with g conducting modes including spin.

For the electrostatics, a test charge Q sits in the channel at distance D from the source contact, with gate and contact grounded. Here l is the screening length and x the distance from the contact. The differentiated function is the potential between contact and charge, multiplied by c_g/Q, where c_g is the gate capacitance per length. The displacement flux along the channel is −c_g·l² times the potential gradient.
-/

open Real

namespace ThresholdCurrentAndContactImageCharge

/-- The derivative of the scaled current with respect to the scaled threshold s is the drain's Fermi occupation at the threshold energy minus the source's. -/
theorem deriv_scaled_current_eq_drain_sub_source_occupation (s w : ℝ) (hs : 0 < s) (hw : 0 < w) :
    deriv (fun s ↦ log (1 + exp (-s)) - log (1 + exp ((-s) - w))) s = 1 / (1 + exp (s + w)) - 1 / (1 + exp s) := by
  have hder : HasDerivAt (fun s ↦ log (1 + exp (-s)) - log (1 + exp ((-s) - w))) _ s :=
    (((hasDerivAt_id' _).fun_neg.exp.const_add 1).log (by positivity)).fun_sub ((((hasDerivAt_id' _).fun_neg.sub_const w).exp.const_add 1).log (by positivity))
  rw [hder.deriv]
  simp only [Real.exp_add, Real.exp_sub, Real.exp_neg]
  field_simp
  ring

/-- At the contact, l² times the slope of the scaled potential equals exp(−D/l). This is the magnitude of the charge induced on the contact, as a fraction of the test charge. -/
theorem contact_image_charge_fraction (l D : ℝ) (hl : 0 < l) (hD : 0 < D) :
    l ^ 2 * deriv (fun x ↦ (exp ((x - D) / l) - exp ((-(x + D)) / l)) / (2 * l)) 0 = exp ((-D) / l) := by
  have hder : HasDerivAt (fun x ↦ (exp ((x - D) / l) - exp ((-(x + D)) / l)) / (2 * l)) _ 0 :=
    ((((hasDerivAt_id' _).sub_const D).div_const l).exp.fun_sub (((hasDerivAt_id' _).add_const D).fun_neg.div_const l).exp).div_const (2 * l)
  rw [hder.deriv]
  field_simp
  ring

end ThresholdCurrentAndContactImageCharge
